import Mathlib

/-!
# Surface-state norm and bulk dispersion for a topological-insulator film

A topological-insulator film with normal z is described at zero in-plane wave vector by H = (M − B₁k_z²)τ_z − A₁k_zτ_y, where k_z = −i∂_z and the Pauli matrices τ act on two orbitals of opposite parity. The constants A₁ and B₁ are positive, and 4B₁M > A₁².

The surface state of a semi-infinite crystal (z ≥ 0) has the profile φ(z) = exp(−γz) sin κz, with decay constant γ = A₁/(2B₁) and oscillation wave number κ = √(M/B₁ − γ²). Thus M = B₁(γ² + κ²) and A₁ = 2B₁γ. A bulk plane wave exp(iqz) has squared energy (M − B₁q²)² + A₁²q².

In the theorems, gx is γ, kx is κ (not an in-plane wave vector component), qx is q and Bx is B₁, all taken positive. Both theorems are algebraic identities.
-/

open Real

namespace SurfaceStateNormAndBulkDispersion

/-- The expression 1/(4γ) − γ/(4(γ² + κ²)), which results from integrating φ² over z ≥ 0, equals κ²/(4γ(γ² + κ²)). -/
theorem surface_state_norm_terms_combine (gx kx : ℝ) (hgx : 0 < gx) (hkx : 0 < kx) :
    1 / (4 * gx) - gx / (4 * (gx ^ 2 + kx ^ 2)) = kx ^ 2 / (4 * gx * (gx ^ 2 + kx ^ 2)) := by
  field_simp
  ring

/-- With M = B₁(γ² + κ²) and A₁ = 2B₁γ, the squared bulk energy (M − B₁q²)² + (A₁q)² equals B₁²(q² − κ² + γ²)² + (A₁κ)². -/
theorem bulk_energy_squared_completed_square (gx kx qx Bx : ℝ) (hgx : 0 < gx) (hkx : 0 < kx) (hqx : 0 < qx) (hBx : 0 < Bx) :
    (Bx * (gx ^ 2 + kx ^ 2) - Bx * qx ^ 2) ^ 2 + (2 * Bx * gx * qx) ^ 2 = Bx ^ 2 * (qx ^ 2 - kx ^ 2 + gx ^ 2) ^ 2 + (2 * Bx * gx * kx) ^ 2 := by
  ring

end SurfaceStateNormAndBulkDispersion
